import Mathlib

/-!
# Sodium atoms in a graphite furnace: first-order release and the peak height

In graphite-furnace atomic absorption, a dose of n0 Na atoms is released from the wall into an initially empty tube, starting at time t = 0. Release is first order with release time tb, so the supply rate is S(t) = (n0/tb)·exp(−t/tb). Free atoms leave by first-order loss with a constant residence time ta, so their number N in the light path obeys dN/dt = S − N/ta. The absorbance is proportional to N.

The ratio of release time to residence time is r = tb/ta. For r ≠ 1, the fraction of the dose present at the absorbance peak is h(r) = r^(r/(1 − r)), so ln h = r·ln r/(1 − r); this expression is taken as given here. In the theorems, log is the natural logarithm.
-/

open Real

namespace SodiumAtomsInAGraphiteFurnace

/-- For a release time tb different from the residence time ta, the atom number N(t) = n0/(1 − tb/ta)·(exp(−t/ta) − exp(−t/tb)) satisfies the rate equation at every t > 0: dN/dt equals the supply rate (n0/tb)·exp(−t/tb) minus the loss rate N/ta. -/
theorem atom_number_satisfies_supply_loss_equation (t ta tb n0 : ℝ) (ht : 0 < t) (hta : 0 < ta) (htb : 0 < tb) (hn0 : 0 < n0)
    (hne : 1 - tb / ta ≠ 0) :
    deriv (fun t ↦ n0 / (1 - tb / ta) * (exp ((-t) / ta) - exp ((-t) / tb))) t = n0 / tb * exp ((-t) / tb) - n0 / (1 - tb / ta) * (exp ((-t) / ta) - exp ((-t) / tb)) / ta := by
  have hder : HasDerivAt (fun t ↦ n0 / (1 - tb / ta) * (exp ((-t) / ta) - exp ((-t) / tb))) _ t :=
    (((hasDerivAt_id' _).fun_neg.div_const ta).exp.fun_sub ((hasDerivAt_id' _).fun_neg.div_const tb).exp).const_mul (n0 / (1 - tb / ta))
  rw [hder.deriv]
  grind

/-- For r > 0 and r ≠ 1, the derivative with respect to r of r·ln r/(1 − r), the logarithm of the fraction of atoms present at the peak, is (ln r + 1 − r)/(1 − r)². -/
theorem deriv_log_peak_fraction (r : ℝ) (hr : 0 < r) (hne : 1 - r ≠ 0) (hne1 : (1 - r) ^ 2 ≠ 0) :
    deriv (fun r ↦ r * log r / (1 - r)) r = (log r + 1 - r) / (1 - r) ^ 2 := by
  have hder : HasDerivAt (fun r ↦ r * log r / (1 - r)) _ r :=
    ((hasDerivAt_id' _).fun_mul ((hasDerivAt_id' _).log (by positivity))).fun_div ((hasDerivAt_id' _).const_sub 1) hne
  rw [hder.deriv]
  field_simp
  ring

end SodiumAtomsInAGraphiteFurnace
